import Mathlib

/-!
# Sine modes of the potential at the end of a balanced superjunction

A superjunction layer of alternating n and p pillars lies between plane equipotential electrodes at y = 0 and y = b. The pillars run along y, each has width a, and all are fully depleted. The charge density is +qN in the n pillars and −qN in the p pillars, with q the elementary charge and N the dopant density. The permittivity ε is constant, and c = qN/ε.

Subtracting the part of the potential that is linear in y between the electrodes leaves the pillar potential. In an n pillar, 0 < x < a, it is a sum of modes sin(kπx/a) with odd k. The amplitude of mode k is

4ca²/(k³π³) · [1 − cosh(kπ(y − b/2)/a)/cosh(kπb/(2a))].
-/

open Real

namespace SineModesOfThePotentialAt

/-- The amplitude of mode k of the pillar potential vanishes at the electrode y = 0. -/
theorem mode_amplitude_eq_zero_at_electrode (a b k c : ℝ) (ha : 0 < a) (hb : 0 < b) (hk : 0 < k) (hc : 0 < c) :
    4 * c * a ^ 2 / (k ^ 3 * π ^ 3) * (1 - cosh (k * π * (0 - b / 2) / a) / cosh (k * π * b / (2 * a))) = 0 := by
  simp only [Real.sinh_eq, Real.cosh_eq, Real.tanh_eq_sinh_div_cosh]
  field_simp
  ring

/-- At the electrode y = 0, the derivative of the amplitude of mode k with respect to y is 4ca/(π²k²) · tanh(kπb/(2a)). -/
theorem deriv_mode_amplitude_at_electrode (a b k c : ℝ) (ha : 0 < a) (hb : 0 < b) (hk : 0 < k) (hc : 0 < c) :
    deriv (fun y ↦ 4 * c * a ^ 2 / (k ^ 3 * π ^ 3) * (1 - cosh (k * π * (y - b / 2) / a) / cosh (k * π * b / (2 * a)))) 0 = 4 * c * a / (π ^ 2 * k ^ 2) * tanh (k * π * b / (2 * a)) := by
  have hder : HasDerivAt (fun y ↦ 4 * c * a ^ 2 / (k ^ 3 * π ^ 3) * (1 - cosh (k * π * (y - b / 2) / a) / cosh (k * π * b / (2 * a)))) _ 0 :=
    ((((((hasDerivAt_id' _).sub_const (b / 2)).const_mul (k * π)).div_const a).cosh.div_const (cosh (k * π * b / (2 * a)))).const_sub 1).const_mul (4 * c * a ^ 2 / (k ^ 3 * π ^ 3))
  rw [hder.deriv]
  simp only [Real.sinh_eq, Real.cosh_eq, Real.tanh_eq_sinh_div_cosh]
  field_simp
  ring

end SineModesOfThePotentialAt
